import Mathlib

/-!
# Algebraic steps toward the second-order anharmonicity constants of an asymmetric top

The vibrations of a nonrotating asymmetric top are treated by second-order perturbation theory, assuming no resonances. The theorems are algebraic steps in summing the energy contributions of the cubic potential (1/6) Σ φ_rst q_r q_s q_t, with dimensionless normal coordinates q and symmetric force constants φ. Energies are divided by hc.

wr, ws, wt are the positive harmonic wavenumbers of modes r, s, t. Nr and Ns are the vibrational quantum numbers plus ½ of modes r and s, except in the first theorem, where Nr belongs to mode t. There ph = φ_ttt, Sv = Σ_j φ_jjt (n_j + ½) over all modes j with quantum numbers n_j, and Gt = Sv/2 − ph·Nr/4. Further,

Dd = wr⁴ + ws⁴ + wt⁴ − 2(wr²ws² + ws²wt² + wr²wt²),
Ko = wt(wt² − wr² − ws²)/Dd,
Kd = (8wr² − 3ws²)/(ws(4wr² − ws²)).
-/

open Real

namespace AlgebraicStepsTowardTheSecondOrder

/-- For positive Nr, ph and Sv, the two second-order terms in which mode t alone gains or loses one quantum add up to −Sv²/(8wt) + ph²(4Nr² − 1)/(128wt). -/
theorem one_quantum_terms_sum (Nr wt ph Sv Gt : ℝ) (hNr : 0 < Nr) (hwt : 0 < wt) (hph : 0 < ph) (hSv : 0 < Sv)
    (eGt : Gt = Sv / 2 - ph * Nr / 4) :
    (-((Nr + 1 / 2) * (Gt + ph / 8) ^ 2 - (Nr - 1 / 2) * (Gt - ph / 8) ^ 2)) / (2 * wt) = (-Sv ^ 2) / (8 * wt) + ph ^ 2 * (4 * Nr ^ 2 - 1) / (128 * wt) := by
  subst eGt
  ring

/-- The triple products for raising and for lowering mode r by three quanta have a difference that, divided by 36·8·3, equals (12Nr² + 5)/1152. -/
theorem three_quantum_products_difference (Nr : ℝ) (hNr : 0 < Nr) :
    ((Nr + 1 / 2) * (Nr + 3 / 2) * (Nr + 5 / 2) - (Nr - 1 / 2) * (Nr - 3 / 2) * (Nr - 5 / 2)) / (36 * 8 * 3) = (12 * Nr ^ 2 + 5) / 1152 := by
  ring

/-- For ws ≠ 2wr, the four second-order terms in which mode r changes by two quanta and mode s by one, each taken without the common factor φ_rrs², add up to (ws(Nr² + 3/4) − 8wr·Nr·Ns)/(16(4wr² − ws²)). -/
theorem two_mode_terms_sum (Nr Ns wr ws : ℝ) (hNr : 0 < Nr) (hNs : 0 < Ns) (hwr : 0 < wr) (hws : 0 < ws)
    (hne : 2 * wr - ws ≠ 0) (hne1 : 16 * (4 * wr ^ 2 - ws ^ 2) ≠ 0) :
    (-((Nr + 1 / 2) * (Nr + 3 / 2) * ((Ns + 1 / 2) / (2 * wr + ws) + (Ns - 1 / 2) / (2 * wr - ws)) - (Nr - 1 / 2) * (Nr - 3 / 2) * ((Ns - 1 / 2) / (2 * wr + ws) + (Ns + 1 / 2) / (2 * wr - ws)))) / 32 = (ws * (Nr ^ 2 + 3 / 4) - 8 * wr * Nr * Ns) / (16 * (4 * wr ^ 2 - ws ^ 2)) := by
  grind

/-- The reciprocals of the four energy denominators wt ± wr ± ws, which occur when three modes each change by one quantum, add up to 4Ko, provided these denominators and Dd are nonzero. -/
theorem three_mode_reciprocal_denominators_sum (wr ws wt Dd Ko : ℝ) (hwr : 0 < wr) (hws : 0 < ws) (hwt : 0 < wt) (hne : Dd ≠ 0)
    (hne1 : wt + wr - ws ≠ 0) (hne2 : wt - wr + ws ≠ 0) (hne3 : wt - wr - ws ≠ 0)
    (eDd : Dd = wr ^ 4 + ws ^ 4 + wt ^ 4 - 2 * (wr ^ 2 * ws ^ 2 + ws ^ 2 * wt ^ 2 + wr ^ 2 * wt ^ 2))
    (eKo : Ko = wt * (wt ^ 2 - wr ^ 2 - ws ^ 2) / Dd) :
    1 / (wt + wr + ws) + 1 / (wt + wr - ws) + 1 / (wt - wr + ws) + 1 / (wt - wr - ws) = 4 * Ko := by
  subst eKo eDd
  grind

/-- For ws ≠ 2wr, the coefficients of φ_rrs²Nr² from the one-quantum changes of mode s, −1/(8ws), and from the two-mode changes, ws/(16(4wr² − ws²)), add up to −Kd/16. -/
theorem one_quantum_and_two_mode_coefficients_sum (wr ws Kd : ℝ) (hwr : 0 < wr) (hws : 0 < ws) (hne : ws * (4 * wr ^ 2 - ws ^ 2) ≠ 0)
    (hne1 : 16 * (4 * wr ^ 2 - ws ^ 2) ≠ 0)
    (eKd : Kd = (8 * wr ^ 2 - 3 * ws ^ 2) / (ws * (4 * wr ^ 2 - ws ^ 2))) :
    (-1) / (8 * ws) + ws / (16 * (4 * wr ^ 2 - ws ^ 2)) = (-Kd) / 16 := by
  subst eKd
  grind

/-- With wt set equal to wr, the expression that defines Ko reduces to wr/(4wr² − ws²), provided the denominators are nonzero. -/
theorem three_mode_factor_at_equal_wavenumbers (wr ws : ℝ) (hwr : 0 < wr) (hws : 0 < ws)
    (hne : wr ^ 4 + ws ^ 4 + wr ^ 4 - 2 * (wr ^ 2 * ws ^ 2 + ws ^ 2 * wr ^ 2 + wr ^ 2 * wr ^ 2) ≠ 0)
    (hne1 : 4 * wr ^ 2 - ws ^ 2 ≠ 0) :
    wr * (wr ^ 2 - wr ^ 2 - ws ^ 2) / (wr ^ 4 + ws ^ 4 + wr ^ 4 - 2 * (wr ^ 2 * ws ^ 2 + ws ^ 2 * wr ^ 2 + wr ^ 2 * wr ^ 2)) = wr / (4 * wr ^ 2 - ws ^ 2) := by
  grind

end AlgebraicStepsTowardTheSecondOrder
